import Mathlib

/-!
# Free energies of the sinusoidal and cycloidal phases of an incommensurate spin chain

A magnetic chain carries the incommensurate spin wave S(θ) = A cos θ ŷ + B cos(θ − φ) ẑ, with θ = nq at site n. In a Landau model with competing first- and second-neighbour exchange, the free energy per site, averaged over θ, is

f = −εA²/4 + (Δ − ε)B²/4 + (u/32)[3(A⁴ + B⁴) + 2(2 + cos 2φ)A²B²].

In the theorems, ee is ε = k_B(T₁ − T), with T the temperature and T₁ the ordering temperature; Dl is the anisotropy Δ in the energy term (Δ/2)(S^z)²; uu is u in the quartic term (u/4)|S|⁴. All three are positive. Minimizing f gives a sinusoid (B = 0) for 0 < ε ≤ 3Δ/2 and a cycloid (φ = ±π/2) for ε > 3Δ/2. The theorems take the squared amplitudes of these phases as given and evaluate f there.
-/

open Real

namespace FreeEnergiesOfTheSinusoidalAnd

/-- At the sinusoid's amplitudes, A² = 4ε/(3u) and B = 0, the free energy per site equals −ε²/(6u). -/
theorem sinusoid_free_energy (ee uu : ℝ) (hee : 0 < ee) (huu : 0 < uu) :
    (-ee) * (4 * ee / (3 * uu)) / 4 + 3 * uu * (4 * ee / (3 * uu)) ^ 2 / 32 = (-ee ^ 2) / (6 * uu) := by
  field_simp
  ring

/-- With the two waves in quadrature and the cycloid's values A² = (ε + Δ/2)/u and B² = (ε − 3Δ/2)/u inserted, the free energy per site equals the sinusoid's value −ε²/(6u) minus (ε − 3Δ/2)²/(12u). -/
theorem cycloid_free_energy (ee Dl uu : ℝ) (hee : 0 < ee) (hDl : 0 < Dl) (huu : 0 < uu) :
    (-ee) * ((ee + Dl / 2) / uu) / 4 + (Dl - ee) * ((ee - 3 * Dl / 2) / uu) / 4 + uu * (3 * ((ee + Dl / 2) / uu) ^ 2 + 3 * ((ee - 3 * Dl / 2) / uu) ^ 2 + 2 * ((ee + Dl / 2) / uu) * ((ee - 3 * Dl / 2) / uu)) / 32 = (-ee ^ 2) / (6 * uu) - (ee - 3 * Dl / 2) ^ 2 / (12 * uu) := by
  field_simp
  ring

end FreeEnergiesOfTheSinusoidalAnd
